import Mathlib

/-!
# Berlin's weight for the force between two nuclei

Two clamped point nuclei, A and B, with positive charges ZA and ZB, lie on the z axis at −aa and +aa. Their separation is Rs, and aa = Rs/2. Atomic units are used. An electron sits at axial coordinate z and distance s > 0 from the axis, so its distances from the nuclei are rA = √(s² + (z + aa)²) and rB = √(s² + (z − aa)²). Its Coulomb potential energy in their field is −ZA/rA − ZB/rB, and the nuclear repulsion energy is ZA·ZB/Rs.

The quantity fA = ZA(z + aa)/rA³ is the axial force of the electron on A, counted positive toward B. Likewise fB = ZB(aa − z)/rB³ is its axial force on B, counted positive toward A. Their sum f = fA + fB is the weight whose sign defines Berlin's binding (f > 0) and antibinding (f < 0) regions.
-/

open Real

namespace BerlinSWeightForTheForce

/-- With the electron and the bond midpoint held fixed, the derivative of the Coulomb energy −ZA/rA − ZB/rB + ZA·ZB/Rs with respect to the separation Rs is f/2 − ZA·ZB/Rs². -/
theorem potential_energy_derivative_in_separation (Rs ZA ZB s z aa rA fA rB fB f : ℝ) (hRs : 0 < Rs) (hZA : 0 < ZA) (hZB : 0 < ZB)
    (hs : 0 < s) (hne : rA ^ 3 ≠ 0) (hne1 : rB ^ 3 ≠ 0)
    (hne2 : √(s ^ 2 + (z + Rs / 2) ^ 2) ≠ 0) (hne3 : √(s ^ 2 + (z - Rs / 2) ^ 2) ≠ 0)
    (eaa : aa = Rs / 2) (erA : rA = √(s ^ 2 + (z + aa) ^ 2))
    (efA : fA = ZA * (z + aa) / rA ^ 3) (erB : rB = √(s ^ 2 + (z - aa) ^ 2))
    (efB : fB = ZB * (aa - z) / rB ^ 3) (ef : f = fA + fB) :
    deriv (fun Rs ↦ (-ZA) / √(s ^ 2 + (z + Rs / 2) ^ 2) - ZB / √(s ^ 2 + (z - Rs / 2) ^ 2) + ZA * ZB / Rs) Rs = f / 2 - ZA * ZB / Rs ^ 2 := by
  subst ef efB erB efA erA eaa
  have hder : HasDerivAt (fun Rs ↦ (-ZA) / √(s ^ 2 + (z + Rs / 2) ^ 2) - ZB / √(s ^ 2 + (z - Rs / 2) ^ 2) + ZA * ZB / Rs) _ Rs :=
    (((hasDerivAt_const _ (-ZA)).fun_div ((((((hasDerivAt_id' _).div_const 2).const_add z).fun_pow 2).const_add (s ^ 2)).sqrt (by positivity)) hne2).fun_sub ((hasDerivAt_const _ ZB).fun_div ((((((hasDerivAt_id' _).div_const 2).const_sub z).fun_pow 2).const_add (s ^ 2)).sqrt (by positivity)) hne3)).fun_add ((hasDerivAt_const _ (ZA * ZB)).fun_div (hasDerivAt_id' _) (by positivity))
  rw [hder.deriv]
  ring

/-- With the nuclei and s held fixed, the derivative of the electron's potential energy −ZA/rA − ZB/rB with respect to its axial coordinate z is fA − fB, the difference of its inward pulls on the two nuclei. -/
theorem axial_derivative_of_attraction_eq_difference_of_pulls (Rs ZA ZB s z aa rA fA rB fB : ℝ) (hRs : 0 < Rs) (hZA : 0 < ZA) (hZB : 0 < ZB)
    (hs : 0 < s) (hne : rA ^ 3 ≠ 0) (hne1 : rB ^ 3 ≠ 0)
    (hne2 : √(s ^ 2 + (z + Rs / 2) ^ 2) ≠ 0) (hne3 : √(s ^ 2 + (z - Rs / 2) ^ 2) ≠ 0)
    (eaa : aa = Rs / 2) (erA : rA = √(s ^ 2 + (z + aa) ^ 2))
    (efA : fA = ZA * (z + aa) / rA ^ 3) (erB : rB = √(s ^ 2 + (z - aa) ^ 2))
    (efB : fB = ZB * (aa - z) / rB ^ 3) :
    deriv (fun z ↦ (-ZA) / √(s ^ 2 + (z + Rs / 2) ^ 2) - ZB / √(s ^ 2 + (z - Rs / 2) ^ 2)) z = fA - fB := by
  subst efB erB efA erA eaa
  have hder : HasDerivAt (fun z ↦ (-ZA) / √(s ^ 2 + (z + Rs / 2) ^ 2) - ZB / √(s ^ 2 + (z - Rs / 2) ^ 2)) _ z :=
    ((hasDerivAt_const _ (-ZA)).fun_div (((((hasDerivAt_id' _).add_const (Rs / 2)).fun_pow 2).const_add (s ^ 2)).sqrt (by positivity)) hne2).fun_sub ((hasDerivAt_const _ ZB).fun_div (((((hasDerivAt_id' _).sub_const (Rs / 2)).fun_pow 2).const_add (s ^ 2)).sqrt (by positivity)) hne3)
  rw [hder.deriv]
  ring

/-- At zero nuclear separation the weight equals (ZA − ZB)·z/r³, where r = √(s² + z²) is the electron's distance from the midpoint. -/
theorem weight_at_zero_separation (ZA ZB s z : ℝ) (hZA : 0 < ZA) (hZB : 0 < ZB) (hs : 0 < s)
    (hne : (√(s ^ 2 + (z + 0 / 2) ^ 2)) ^ 3 ≠ 0)
    (hne1 : (√(s ^ 2 + (z - 0 / 2) ^ 2)) ^ 3 ≠ 0) (hne2 : (√(s ^ 2 + z ^ 2)) ^ 3 ≠ 0) :
    ZA * (z + 0 / 2) / (√(s ^ 2 + (z + 0 / 2) ^ 2)) ^ 3 + ZB * (0 / 2 - z) / (√(s ^ 2 + (z - 0 / 2) ^ 2)) ^ 3 = (ZA - ZB) * z / (√(s ^ 2 + z ^ 2)) ^ 3 := by
  ring

end BerlinSWeightForTheForce
